import Mathlib

/-!
# Unbonded arm fraction and hard-sphere contact value in the Mercedes-Benz model of hydrogen bonding

Molecules are hard spheres of diameter σ at number density ρ, each with four equivalent tetrahedral bonding arms. An arm has at most one partner, and two molecules share at most one bond. In Wertheim's first-order approximation, the fraction X4 of unbonded arms is the positive root of the mass-action law 1 − X4 = 4·L·X4². Here L = ρD, and the bond integral D is the volume integral of the orientation-averaged Mayer function of one pair of arms, weighted by the hard-sphere radial distribution function g(r).

The hard-sphere reference fluid has packing fraction et = πρσ³/6. Its compressibility factor, pressure divided by ρkT (k is Boltzmann's constant, T the temperature), is assumed to follow the Carnahan–Starling equation. By the contact theorem this factor also equals 1 + 4·et·g(σ), where g(σ) is the value of g at contact.
-/

open Real

namespace UnbondedArmFractionAndHardSphere

/-- For L > 0, the unbonded fraction written as X4 = 2/(1 + √(1 + 16L)) also equals (√(1 + 16L) − 1)/(8L). -/
theorem four_arm_unbonded_fraction_equivalent_forms (L X4 : ℝ) (hL : 0 < L) (eX4 : X4 = 2 / (1 + √(1 + 16 * L))) :
    X4 = (√(1 + 16 * L) - 1) / (8 * L) := by
  subst eX4
  grind

/-- For a positive packing fraction et ≠ 1, inserting the contact value g(σ) = (1 − et/2)/(1 − et)³ into 1 + 4·et·g(σ) gives the Carnahan–Starling compressibility factor (1 + et + et² − et³)/(1 − et)³. -/
theorem contact_value_gives_carnahan_starling_compressibility_factor (et : ℝ) (het : 0 < et) (hne : (1 - et) ^ 3 ≠ 0) :
    1 + 4 * et * (1 - et / 2) / (1 - et) ^ 3 = (1 + et + et ^ 2 - et ^ 3) / (1 - et) ^ 3 := by
  grind

end UnbondedArmFractionAndHardSphere
